import Mathlib

/-!
# Gold nanospheres on a substrate: diffraction angle, number density and coverage

Gold nanoparticles lie on a flat substrate and are studied by X-ray diffraction. All are taken to be spheres of the same diameter dd, and none overlaps another when seen from above. The gold volume per substrate area is tv, an equivalent thickness. As one sphere has the volume π dd³/6, the number of particles per substrate area is 6 tv/(π dd³).

For the diffraction, x is the detector angle in radians, which is twice the Bragg angle, and ll is the X-ray wavelength. The scattering coordinate is 2 sin(x/2)/ll.
-/

open Real

namespace GoldNanospheresOnASubstrateDiffraction

/-- The derivative of the scattering coordinate with respect to the detector angle is the cosine of the Bragg angle divided by the wavelength. -/
theorem deriv_scattering_coordinate_wrt_detector_angle (x ll : ℝ) (hx : 0 < x) (hll : 0 < ll) :
    deriv (fun x ↦ 2 * sin (x / 2) / ll) x = cos (x / 2) / ll := by
  have hder : HasDerivAt (fun x ↦ 2 * sin (x / 2) / ll) _ x :=
    (((hasDerivAt_id' _).div_const 2).sin.const_mul 2).div_const ll
  rw [hder.deriv]
  ring

/-- At fixed gold volume per substrate area, the derivative of the logarithm of the particle number per area with respect to the diameter is −3 divided by the diameter. -/
theorem deriv_log_number_density_wrt_diameter (dd tv : ℝ) (hdd : 0 < dd) (htv : 0 < tv) :
    deriv (fun dd ↦ log (6 * tv / (π * dd ^ 3))) dd = (-3) / dd := by
  have hder : HasDerivAt (fun dd ↦ log (6 * tv / (π * dd ^ 3))) _ dd :=
    ((hasDerivAt_const _ (6 * tv)).fun_div (((hasDerivAt_id' _).fun_pow 3).const_mul π) (by positivity)).log (by positivity)
  rw [hder.deriv]
  field_simp
  ring

/-- The number of particles per substrate area times the cross-sectional area of one sphere, which is the covered fraction of the substrate, equals three times the equivalent thickness divided by twice the diameter. -/
theorem covered_fraction_eq_three_thickness_div_two_diameter (dd tv : ℝ) (hdd : 0 < dd) (htv : 0 < tv) :
    6 * tv / (π * dd ^ 3) * π * dd ^ 2 / 4 = 3 * tv / (2 * dd) := by
  field_simp
  ring

end GoldNanospheresOnASubstrateDiffraction
